import Mathlib

/-!
# Evanescent decay in an anisotropic cladding

A wave with its electric field in the x–z plane propagates along z in a lossless, non-magnetic cladding whose principal axes lie along x, y and z. The relative permittivities along x and z are ex and ez, and kk is the vacuum wavenumber. For a field varying along x as exp(−px), Maxwell's equations give p² = (ez/ex)(bb² − ex·kk²), where bb is the propagation constant.

The cladding can also consist of silicon ridges (relative permittivity es, volume fraction f) alternating with air gaps (relative permittivity ea) along x. In the limit of vanishing period, ez is the average permittivity and 1/ex the average inverse permittivity. In the theorem on p²/k₀², with k₀ the vacuum wavenumber, bb is instead the effective index, the propagation constant divided by k₀.
-/

open Real

namespace EvanescentDecayInAnAnisotropicCladding

/-- The derivative of p² with respect to the permittivity along z, at fixed propagation constant and wavenumber, is bb²/ex − kk². -/
theorem deriv_decay_constant_sq_wrt_permittivity_z (ex ez kk bb : ℝ) (hex : 0 < ex) (hez : 0 < ez) (hkk : 0 < kk) (hbb : 0 < bb) :
    deriv (fun ez ↦ ez / ex * (bb ^ 2 - ex * kk ^ 2)) ez = bb ^ 2 / ex - kk ^ 2 := by
  have hder : HasDerivAt (fun ez ↦ ez / ex * (bb ^ 2 - ex * kk ^ 2)) _ ez :=
    ((hasDerivAt_id' _).div_const ex).mul_const (bb ^ 2 - ex * kk ^ 2)
  rw [hder.deriv]
  field_simp

/-- The derivative of p² with respect to the permittivity along x, at fixed propagation constant and wavenumber, is −ez·bb²/ex². -/
theorem deriv_decay_constant_sq_wrt_permittivity_x (ex ez kk bb : ℝ) (hex : 0 < ex) (hez : 0 < ez) (hkk : 0 < kk) (hbb : 0 < bb) :
    deriv (fun ex ↦ ez / ex * (bb ^ 2 - ex * kk ^ 2)) ex = (-ez) * bb ^ 2 / ex ^ 2 := by
  have hder : HasDerivAt (fun ex ↦ ez / ex * (bb ^ 2 - ex * kk ^ 2)) _ ex :=
    ((hasDerivAt_const _ ez).fun_div (hasDerivAt_id' _) (by positivity)).fun_mul (((hasDerivAt_id' _).mul_const (kk ^ 2)).const_sub (bb ^ 2))
  rw [hder.deriv]
  field_simp
  ring

/-- The average permittivity of the ridges times their average inverse permittivity, which is the ratio ez/ex, equals 1 plus f(1 − f)(es − ea)²/(es·ea). -/
theorem ridge_anisotropy_ratio_eq (es ea f : ℝ) (hes : 0 < es) (hea : 0 < ea) (hf : 0 < f) :
    (f * es + (1 - f) * ea) * (f / es + (1 - f) / ea) = 1 + f * (1 - f) * (es - ea) ^ 2 / (es * ea) := by
  field_simp
  ring

/-- For the ridges in the limit of vanishing period, p²/k₀² is written as a quadratic polynomial in the silicon fraction, with coefficients set by the effective index and the two permittivities. -/
theorem ridge_decay_constant_sq_eq_quadratic_in_fraction (bb es ea f : ℝ) (hbb : 0 < bb) (hes : 0 < es) (hea : 0 < ea) (hf : 0 < f) :
    (f * es + (1 - f) * ea) * (bb ^ 2 * (f / es + (1 - f) / ea) - 1) = bb ^ 2 - ea - f * (es - ea) + bb ^ 2 * f * (1 - f) * (es - ea) ^ 2 / (es * ea) := by
  field_simp
  ring

end EvanescentDecayInAnAnisotropicCladding
